import Mathlib

/-!
# Oxide growth in a temperature ramp: temperature variable and activation energies

An oxide of starting thickness x₀ grows while the temperature T rises to a peak Tp. The growth rate is B/(A + 2x), where x is the oxide thickness. The parabolic constant B and the linear constant B/A follow Arrhenius laws with activation energies E_P and E_L.

The variable y = Tp/T − 1 is zero at the peak and positive below it. The growth resistance is the inverse growth rate, taken here at thickness x₀. Its linear share at the peak is ww = A₀/(A₀ + 2x₀), with A₀ the value of A at Tp. The difference of the activation energies enters as dl = (E_L − E_P)/(k_B Tp), and their weighted mean is E = ww E_L + (1 − ww) E_P.
-/

open Real

namespace OxideGrowthInATemperatureRamp

/-- The derivative of the temperature T = Tp/(1 + y) with respect to y is −Tp/(1 + y)². -/
theorem deriv_temperature_wrt_y (y Tp : ℝ) (hy : 0 < y) (hTp : 0 < Tp) :
    deriv (fun y ↦ Tp / (1 + y)) y = (-Tp) / (1 + y) ^ 2 := by
  have hder : HasDerivAt (fun y ↦ Tp / (1 + y)) _ y :=
    (hasDerivAt_const _ Tp).fun_div ((hasDerivAt_id' _).const_add 1) (by positivity)
  rw [hder.deriv]
  ring

/-- The growth resistance relative to its peak value, divided by exp(E y/(k_B Tp)), has zero derivative with respect to dl at dl = 0, with y and ww held fixed. -/
theorem scaled_resistance_deriv_energy_difference_eq_zero (y ww : ℝ) (hy : 0 < y) (hww : 0 < ww) :
    deriv (fun dl ↦ ww * exp ((1 - ww) * dl * y) + (1 - ww) * exp ((-ww) * dl * y)) 0 = 0 := by
  have hder : HasDerivAt (fun dl ↦ ww * exp ((1 - ww) * dl * y) + (1 - ww) * exp ((-ww) * dl * y)) _ 0 :=
    ((((hasDerivAt_id' _).const_mul (1 - ww)).mul_const y).exp.const_mul ww).fun_add ((((hasDerivAt_id' _).const_mul (-ww)).mul_const y).exp.const_mul (1 - ww))
  rw [hder.deriv]
  ring

end OxideGrowthInATemperatureRamp
